import Mathlib

/-!
# Gas composition and reaction quotient for HF on silica

Initially pure HF gas reacts with solid silica at constant temperature and total pressure: SiO₂(s) + 4 HF(g) ⇌ SiF₄(g) + 2 H₂O(g). The gas is an ideal mixture of HF, SiF₄ and H₂O only. The silica is a pure solid phase whose chemical potential has its standard value, so it does not appear in the reaction quotient.

x is the fraction of the initial HF that has been consumed. yHF, ySiF4 and yH2O are the mole fractions in the gas, which follow from x by stoichiometry. r is the total pressure divided by the standard pressure. f = x³(4 − x)/(64(1 − x)⁴) is the reaction quotient's dependence on x, without its pressure factor 1/r.
-/

open Real

namespace GasCompositionAndReactionQuotientFor

/-- The mole fractions of HF, SiF₄ and H₂O, expressed through the consumed fraction x of HF, add up to 1. -/
theorem gas_mole_fractions_sum_to_one (x yH2O yHF ySiF4 : ℝ) (hx : 0 < x) (hne : 4 - x ≠ 0) (eyH2O : yH2O = 2 * x / (4 - x))
    (eyHF : yHF = 4 * (1 - x) / (4 - x)) (eySiF4 : ySiF4 = x / (4 - x)) :
    yHF + ySiF4 + yH2O = 1 := by
  subst eySiF4 eyHF eyH2O
  field_simp
  ring

/-- The reaction quotient ySiF4 · yH2O² / (yHF⁴ · r), with the mole fractions expressed through the consumed fraction x of HF, equals f / r. -/
theorem reaction_quotient_eq_f_div_pressure_ratio (x r f yH2O yHF ySiF4 : ℝ) (hx : 0 < x) (hr : 0 < r) (hne : 64 * (1 - x) ^ 4 ≠ 0)
    (hne1 : 4 - x ≠ 0) (hne2 : yHF ^ 4 * r ≠ 0)
    (ef : f = x ^ 3 * (4 - x) / (64 * (1 - x) ^ 4)) (eyH2O : yH2O = 2 * x / (4 - x))
    (eyHF : yHF = 4 * (1 - x) / (4 - x)) (eySiF4 : ySiF4 = x / (4 - x)) :
    ySiF4 * yH2O ^ 2 / (yHF ^ 4 * r) = f / r := by
  subst eySiF4 eyHF eyH2O ef
  field_simp
  ring

end GasCompositionAndReactionQuotientFor
